import Mathlib

/-!
# Vacancy diffusion from a spherical void

A spherical void of radius r in a crystal releases vacancies, which diffuse outward through a quasi-steady, spherically symmetric field. No other source or sink disturbs this field. The distance from the void centre is rho, d is the vacancy diffusivity, and cq is the vacancy number density far from the void, equal to the equilibrium density at a flat surface. The density in local equilibrium with the curved void surface exceeds cq by dc. In the first theorem the density at the surface has this equilibrium value. In the second, the surface releases vacancies at a finite exchange velocity ks: the net release per area is ks times the difference between the equilibrium density at the curved surface and the actual density beside it.
-/

open Real

namespace VacancyDiffusionFromASphericalVoid

/-- For the vacancy density profile cq + dc·r/rho, the outward diffusion current through the sphere of radius rho is 4π·r·d·dc, which does not depend on rho. -/
theorem vacancy_current_of_steady_profile (r rho d cq dc : ℝ) (hr : 0 < r) (hrho : 0 < rho) (hd : 0 < d) (hcq : 0 < cq)
    (hdc : 0 < dc) :
    (-4) * π * rho ^ 2 * d * deriv (fun rho ↦ cq + dc * r / rho) rho = 4 * π * r * d * dc := by
  have hder : HasDerivAt (fun rho ↦ cq + dc * r / rho) _ rho :=
    ((hasDerivAt_const _ (dc * r)).fun_div (hasDerivAt_id' _) (by positivity)).const_add cq
  rw [hder.deriv]
  field_simp
  ring

/-- If the vacancy density beside the void surface exceeds the distant density by dc/(1 + d/(ks·r)), the net release per area equals the outward diffusive flux per area at the surface. -/
theorem surface_release_eq_diffusive_flux (r d dc ks : ℝ) (hr : 0 < r) (hd : 0 < d) (hdc : 0 < dc) (hks : 0 < ks) :
    ks * (dc - dc / (1 + d / (ks * r))) = d * dc / (1 + d / (ks * r)) / r := by
  field_simp
  ring

end VacancyDiffusionFromASphericalVoid
